import Mathlib

/-!
# Disloc­ation stress, repulsion of partials and averaged shear moduli

In an isotropic, linearly elastic medium, a straight dislocation runs along z in the glide plane y = 0. Its Burgers vector has the screw component bs, mu is the shear modulus, and x is the distance from the line across the glide plane, on the positive side. The screw displacement along z is bs/(2π) times the polar angle, arctan(y/x).

Two parallel Shockley partials at separation d repel each other with the force Kc/d per unit length, so Kc is force per unit length times separation. The fixed reference separation is rc.

For a cubic crystal with stiffnesses C₁₁, C₁₂ and C₄₄, the Voigt shear modulus is (C₁₁ − C₁₂ + 3C₄₄)/5 and the Reuss shear modulus is 5(C₁₁ − C₁₂)C₄₄/(4C₄₄ + 3(C₁₁ − C₁₂)). CA is C₄₄, and the isotropy condition C₁₁ − C₁₂ = 2CA is inserted.
-/

open Real

namespace DislocAtionStressRepulsionOfPartials

/-- The shear modulus times the y-derivative of the screw displacement, taken on the glide plane, is mu·bs/(2πx). -/
theorem screw_shear_stress_on_glide_plane (x mu bs : ℝ) (hx : 0 < x) (hmu : 0 < mu) (hbs : 0 < bs) :
    mu * deriv (fun y ↦ bs / (2 * π) * arctan (y / x)) 0 = mu * bs / (2 * π * x) := by
  have hder : HasDerivAt (fun y ↦ bs / (2 * π) * arctan (y / x)) _ 0 :=
    ((hasDerivAt_id' _).div_const x).arctan.const_mul (bs / (2 * π))
  rw [hder.deriv]
  ring

/-- The derivative of the repulsion's work per unit length, Kc ln(d/rc), with respect to the separation d is the force per unit length Kc/d. -/
theorem deriv_repulsion_work_eq_force (d rc Kc : ℝ) (hd : 0 < d) (hrc : 0 < rc) (hKc : 0 < Kc) :
    deriv (fun d ↦ Kc * log (d / rc)) d = Kc / d := by
  have hder : HasDerivAt (fun d ↦ Kc * log (d / rc)) _ d :=
    (((hasDerivAt_id' _).div_const rc).log (by positivity)).const_mul Kc
  rw [hder.deriv]
  field_simp

/-- Under the isotropy condition, the Voigt shear modulus equals C₄₄. -/
theorem voigt_shear_modulus_eq_of_isotropic (CA : ℝ) (hCA : 0 < CA) :
    (2 * CA + 3 * CA) / 5 = CA := by
  ring

/-- Under the isotropy condition, the Reuss shear modulus equals C₄₄. -/
theorem reuss_shear_modulus_eq_of_isotropic (CA : ℝ) (hCA : 0 < CA) :
    5 * (2 * CA) * CA / (4 * CA + 3 * (2 * CA)) = CA := by
  field_simp
  ring

end DislocAtionStressRepulsionOfPartials
